import Mathlib

/-!
# Langmuir wall adsorption and the decay time of dimethylzinc after turn-off

Dimethylzinc flows through a tube to an InP reactor in isothermal plug flow, without axial diffusion or decomposition. The wall coverage q is in local Langmuir equilibrium with the gas number density c: q = ΓₘKc/(1 + Kc), with site density Γₘ and Langmuir constant K. Each concentration then crosses the tube in the time T = τ[1 + A/(1 + Kc)²], where τ is tube length divided by flow speed, A = sΓₘK, and s is the wall-to-volume ratio. After the feed is switched off, the outlet falls to c at time T, with local decay time −c dT/dc.

In the first theorem, u is c, a is Γₘ and w is K. In the second, u is the dimensionless concentration Kc and a is A, so 1 + a/(1 + u)² is T/τ. Both derivatives are with respect to u.
-/

open Real

namespace LangmuirWallAdsorptionAndTheDecay

/-- For positive gas density u, site density a and Langmuir constant w, the derivative of the wall coverage awu/(1 + wu) with respect to u is aw/(1 + wu)². -/
theorem langmuir_isotherm_slope (u a w : ℝ) (hu : 0 < u) (ha : 0 < a) (hw : 0 < w) :
    deriv (fun u ↦ a * w * u / (1 + w * u)) u = a * w / (1 + w * u) ^ 2 := by
  have hder : HasDerivAt (fun u ↦ a * w * u / (1 + w * u)) _ u :=
    ((hasDerivAt_id' _).const_mul (a * w)).fun_div (((hasDerivAt_id' _).const_mul w).const_add 1) (by positivity)
  rw [hder.deriv]
  ring

/-- For positive u = Kc and a = A, the local decay time in units of τ, which is −u times the derivative of the scaled crossing time 1 + a/(1 + u)² with respect to u, equals 2au/(1 + u)³. -/
theorem local_decay_time_of_langmuir_tail (u a : ℝ) (hu : 0 < u) (ha : 0 < a) :
    (-u) * deriv (fun u ↦ 1 + a / (1 + u) ^ 2) u = 2 * a * u / (1 + u) ^ 3 := by
  have hder : HasDerivAt (fun u ↦ 1 + a / (1 + u) ^ 2) _ u :=
    ((hasDerivAt_const _ a).fun_div (((hasDerivAt_id' _).const_add 1).fun_pow 2) (by positivity)).const_add 1
  rw [hder.deriv]
  field_simp
  ring

end LangmuirWallAdsorptionAndTheDecay
